import Mathlib

/-!
# Oxygen transport and interface reaction in a growing silicon oxide film

Dissolved O₂ diffuses in steady state through an oxide film of thickness xs on silicon and reacts only at the silicon interface. Cg is its concentration at the gas surface of the oxide, Ds its diffusivity, ks the first-order rate constant of the interface reaction (a velocity), and z the depth below the gas surface. For an irreversible reaction, the flux towards silicon is Jf = ks·Cg/(1 + ks·xs/Ds) and the concentration profile is Cg − Jf·z/Ds.

With the reverse reaction included, s = exp(−A/(2RT)), where A > 0 is the total affinity of oxidation per mole of O₂, R the gas constant and T the temperature. The interface equilibrium concentration is then s²·Cg. With φ = ks·xs/Ds, the ratio of surface to interface concentration is (1 + φ)/(1 + s²φ). The oxide dissipates RT times the logarithm of this ratio per mole, which is A/2 when the ratio is 1/s.
-/

open Real

namespace OxygenTransportAndInterfaceReactionIn

/-- For the linear O₂ concentration profile in the oxide, minus the diffusivity times the concentration gradient equals the flux Jf. -/
theorem fick_flux_of_linear_profile (Cg Ds ks xs z Jf : ℝ) (hCg : 0 < Cg) (hDs : 0 < Ds) (hks : 0 < ks) (hxs : 0 < xs)
    (hz : 0 < z) (eJf : Jf = ks * Cg / (1 + ks * xs / Ds)) :
    (-Ds) * deriv (fun z ↦ Cg - ks * Cg / (1 + ks * xs / Ds) * z / Ds) z = Jf := by
  subst eJf
  have hder : HasDerivAt (fun z ↦ Cg - ks * Cg / (1 + ks * xs / Ds) * z / Ds) _ z :=
    (((hasDerivAt_id' _).const_mul (ks * Cg / (1 + ks * xs / Ds))).div_const Ds).const_sub Cg
  rw [hder.deriv]
  field_simp

/-- The rate constant times the O₂ concentration that the profile gives at the silicon interface equals the flux Jf. -/
theorem interface_reaction_rate_eq_flux (Cg Ds ks xs Jf : ℝ) (hCg : 0 < Cg) (hDs : 0 < Ds) (hks : 0 < ks) (hxs : 0 < xs)
    (eJf : Jf = ks * Cg / (1 + ks * xs / Ds)) :
    ks * (Cg - ks * Cg / (1 + ks * xs / Ds) * xs / Ds) = Jf := by
  subst eJf
  field_simp
  ring

/-- With the reverse reaction included, if the ratio φ of diffusion resistance to reaction resistance is 1/s, the ratio of surface to interface concentration is also 1/s. -/
theorem concentration_ratio_eq_resistance_ratio (s : ℝ) (hs : 0 < s) :
    (1 + 1 / s) / (1 + s ^ 2 / s) = 1 / s := by
  field_simp
  ring

end OxygenTransportAndInterfaceReactionIn
